import Mathlib

/-!
# Ionic cloud relaxation time of a binary electrolyte with a slow anion

A dilute, weakly coupled binary electrolyte consists of point ions diffusing in a uniform solvent of permittivity ε at temperature T. Cations have charge z1·e and diffusion coefficient D1; anions have charge −z2·e and diffusion coefficient m·D1. The number densities are rho/z1 and rho/z2, so rho is the cation charge density divided by e. Lb = e²/(4πε·k_B·T) is the Bjerrum length, and G = 4π·Lb. The squared inverse Debye length is κ² = 4π·Lb·((rho/z1)·z1² + (rho/z2)·z2²), with cation part κ₊² = G·rho·z1.

In Debye–Falkenhagen theory, a distortion of the ionic cloud relaxes at long wavelength in the time τ = 1/(q·κ²·(D1 + m·D1)), where q = (z1·D1 + z2·m·D1)/((z1 + z2)·(D1 + m·D1)). Taking these expressions as given, the theorems compute their derivatives with respect to m at m = 0, the limit of an immobile anion. The hypotheses hne and hne1 say that denominators are nonzero there.
-/

open Real

namespace IonicCloudRelaxationTimeOfA

/-- At m = 0, the derivative of the parameter q with respect to the anion-to-cation diffusion ratio m is (z2 − z1)/(z1 + z2). -/
theorem deriv_q_wrt_diffusion_ratio_at_zero (D1 z1 z2 : ℝ) (hD1 : 0 < D1) (hz1 : 0 < z1) (hz2 : 0 < z2)
    (hne : (z1 + z2) * (D1 + 0 * D1) ≠ 0) :
    deriv (fun m ↦ (z1 * D1 + z2 * (m * D1)) / ((z1 + z2) * (D1 + m * D1))) 0 = (z2 - z1) / (z1 + z2) := by
  have hder : HasDerivAt (fun m ↦ (z1 * D1 + z2 * (m * D1)) / ((z1 + z2) * (D1 + m * D1))) _ 0 :=
    ((((hasDerivAt_id' _).mul_const D1).const_mul z2).const_add (z1 * D1)).fun_div ((((hasDerivAt_id' _).mul_const D1).const_add D1).const_mul (z1 + z2)) (by positivity)
  rw [hder.deriv]
  field_simp
  ring

/-- At m = 0, the derivative of the cloud relaxation time τ with respect to the anion-to-cation diffusion ratio m is −(z2/z1)/(D1·κ₊²), where κ₊² = G·rho·z1. -/
theorem deriv_relaxation_time_wrt_diffusion_ratio_at_zero (D1 z1 z2 Lb rho G : ℝ) (hD1 : 0 < D1) (hz1 : 0 < z1) (hz2 : 0 < z2) (hLb : 0 < Lb)
    (hrho : 0 < rho)
    (hne : (z1 * D1 + z2 * (0 * D1)) / ((z1 + z2) * (D1 + 0 * D1)) * (4 * π * Lb * (rho / z1 * z1 ^ 2 + rho / z2 * z2 ^ 2)) * (D1 + 0 * D1) ≠ 0)
    (hne1 : (z1 + z2) * (D1 + 0 * D1) ≠ 0) (eG : G = 4 * π * Lb) :
    deriv (fun m ↦ 1 / ((z1 * D1 + z2 * (m * D1)) / ((z1 + z2) * (D1 + m * D1)) * (4 * π * Lb * (rho / z1 * z1 ^ 2 + rho / z2 * z2 ^ 2)) * (D1 + m * D1))) 0 = (-(z2 / z1)) / (D1 * G * rho * z1) := by
  subst eG
  have hder : HasDerivAt (fun m ↦ 1 / ((z1 * D1 + z2 * (m * D1)) / ((z1 + z2) * (D1 + m * D1)) * (4 * π * Lb * (rho / z1 * z1 ^ 2 + rho / z2 * z2 ^ 2)) * (D1 + m * D1))) _ 0 :=
    (hasDerivAt_const _ 1).fun_div (((((((hasDerivAt_id' _).mul_const D1).const_mul z2).const_add (z1 * D1)).fun_div ((((hasDerivAt_id' _).mul_const D1).const_add D1).const_mul (z1 + z2)) (by positivity)).mul_const (4 * π * Lb * (rho / z1 * z1 ^ 2 + rho / z2 * z2 ^ 2))).fun_mul (((hasDerivAt_id' _).mul_const D1).const_add D1)) (by positivity)
  rw [hder.deriv]
  field_simp
  ring

end IonicCloudRelaxationTimeOfA
